import Mathlib

/-!
# Buoyancy and Marangoni flow in a shallow melt layer

A Newtonian melt of depth dd fills a long closed cell with a no-slip floor and a flat free surface. Temperature falls from the hot to the cold end with gradient magnitude Gs. The melt has reference density rs, constant dynamic viscosity ms and thermal expansion coefficient bs; gs is the gravitational acceleration. Surface tension γ falls with temperature, and sg = −dγ/dT. All these quantities are positive.

For steady parallel Boussinesq flow with zero net flux, the velocity toward the cold end at height z, taken as given here, is

u = VB·(−8s³ + 15s² − 6s) + VM·(3s² − 2s), with s = z/dd,

where VB = rs·gs·bs·Gs·dd³/(48·ms) is the buoyancy speed and VM = sg·Gs·dd/(4·ms) the Marangoni speed. PMc is the power per unit area supplied by the Marangoni stress sg·Gs at the surface.
-/

open Real

namespace BuoyancyAndMarangoniFlowInA

/-- The combined buoyancy and Marangoni velocity profile is zero at the floor, z = 0. -/
theorem velocity_vanishes_at_floor (dd gs bs Gs ms rs sg : ℝ) (hdd : 0 < dd) (hgs : 0 < gs) (hbs : 0 < bs) (hGs : 0 < Gs)
    (hms : 0 < ms) (hrs : 0 < rs) (hsg : 0 < sg) :
    rs * gs * bs * Gs * dd ^ 3 / (48 * ms) * ((-8) * (0 / dd) ^ 3 + 15 * (0 / dd) ^ 2 - 6 * (0 / dd)) + sg * Gs * dd / (4 * ms) * (3 * (0 / dd) ^ 2 - 2 * (0 / dd)) = 0 := by
  ring

/-- At the free surface, z = dd, the velocity profile equals the sum of the buoyancy and Marangoni speeds, Gs·(gs·bs·dd³/(48ν) + sg·dd/(4·ms)), where ν = ms/rs is the kinematic viscosity. -/
theorem surface_velocity_is_sum_of_buoyancy_and_marangoni_speeds (dd gs bs Gs ms rs sg : ℝ) (hdd : 0 < dd) (hgs : 0 < gs) (hbs : 0 < bs) (hGs : 0 < Gs)
    (hms : 0 < ms) (hrs : 0 < rs) (hsg : 0 < sg) :
    rs * gs * bs * Gs * dd ^ 3 / (48 * ms) * ((-8) * (dd / dd) ^ 3 + 15 * (dd / dd) ^ 2 - 6 * (dd / dd)) + sg * Gs * dd / (4 * ms) * (3 * (dd / dd) ^ 2 - 2 * (dd / dd)) = Gs * (gs * bs * dd ^ 3 / (48 * ms / rs) + sg * dd / (4 * ms)) := by
  field_simp
  ring

/-- The power per unit area PMc, the Marangoni stress sg·Gs times the surface velocity of the profile, equals (ms/dd)·(4·VB·VM + 4·VM²). -/
theorem marangoni_power_in_terms_of_speeds (dd gs bs Gs ms rs sg PMc VB VM : ℝ) (hdd : 0 < dd) (hgs : 0 < gs) (hbs : 0 < bs)
    (hGs : 0 < Gs) (hms : 0 < ms) (hrs : 0 < rs) (hsg : 0 < sg)
    (ePMc : PMc = sg * Gs * (rs * gs * bs * Gs * dd ^ 3 / (48 * ms) * ((-8) * (dd / dd) ^ 3 + 15 * (dd / dd) ^ 2 - 6 * (dd / dd)) + sg * Gs * dd / (4 * ms) * (3 * (dd / dd) ^ 2 - 2 * (dd / dd))))
    (eVB : VB = rs * gs * bs * Gs * dd ^ 3 / (48 * ms)) (eVM : VM = sg * Gs * dd / (4 * ms)) :
    PMc = ms / dd * (4 * VB * VM + 4 * VM ^ 2) := by
  subst eVM eVB ePMc
  field_simp
  ring

end BuoyancyAndMarangoniFlowInA
